import Mathlib

/-!
# Settling of spheres onto a cathode: Stokes speed and particle flux

Rigid spheres settle independently, in creeping flow, through a dilute plating bath without convection onto an upward-facing cathode that retains every sphere reaching it. In the first theorem, aa is the sphere radius, mm the viscosity of the bath, dr the density of the spheres minus that of the bath, and gg the gravitational acceleration. The drag follows Stokes' law.

The second theorem includes Brownian motion near the cathode, with constant mobility and diffusivity D. Here x is the height above the plane of capture, vv the settling speed, bb the particle volume fraction far above the cathode, and phi the local volume fraction at height x. The length ll is D/vv, so vv·ll is the diffusivity. The downward particle volume flux is vv·phi plus D times the derivative of the volume fraction with respect to x.
-/

open Real

namespace SettlingOfSpheresOntoACathode

/-- At the speed 2·dr·gg·aa²/(9·mm), the Stokes drag on a sphere, 6π·mm·aa times the speed, equals its weight less buoyancy, (4/3)π·aa³·dr·gg. -/
theorem stokes_drag_at_settling_speed_eq_weight_less_buoyancy (aa mm dr gg : ℝ) (haa : 0 < aa) (hmm : 0 < mm) (hdr : 0 < dr) (hgg : 0 < gg) :
    6 * π * mm * aa * (2 * dr * gg * aa ^ 2 / (9 * mm)) = 4 * π * aa ^ 3 * dr * gg / 3 := by
  field_simp
  ring

/-- For the profile phi = bb·(1 − exp(−x/ll)), the downward settling and diffusion fluxes add up to vv·bb at every height x > 0. -/
theorem settling_plus_diffusion_flux_of_exponential_profile_is_constant (x vv ll bb phi : ℝ) (hx : 0 < x) (hvv : 0 < vv) (hll : 0 < ll) (hbb : 0 < bb)
    (ephi : phi = bb * (1 - exp ((-x) / ll))) :
    vv * phi + vv * ll * deriv (fun x ↦ bb * (1 - exp ((-x) / ll))) x = vv * bb := by
  subst ephi
  have hder : HasDerivAt (fun x ↦ bb * (1 - exp ((-x) / ll))) _ x :=
    (((hasDerivAt_id' _).fun_neg.div_const ll).exp.const_sub 1).const_mul bb
  rw [hder.deriv]
  field_simp
  ring

end SettlingOfSpheresOntoACathode
